import Mathlib

/-!
# Threshold slopes of a recessed GaN MIS-HEMT with a charged barrier

A Ga-polar GaN MIS-HEMT has a thin sheet of fixed negative charge in its barrier, and the gate recess ends above this sheet. At threshold, the field in the GaN is zero and there is no mobile charge in the barrier or dielectric. Charges and polarizations stay fixed as the thicknesses vary.

Lengths: a is the dielectric thickness, b the unrecessed barrier thickness, r the recess depth, s the sheet's depth below the unrecessed barrier surface. Permittivities: ko (dielectric), kk (barrier). PG and PB are the polarization magnitudes of GaN and barrier, and Sg is PB − PG. Per area, Qi is the positive fixed charge at the dielectric/barrier interface and QF the magnitude of the sheet's charge; rho is the dielectric's positive charge per volume. V0 is the metal/dielectric barrier height in volts minus ΔE_c/q, where ΔE_c is the conduction-band edge of the dielectric minus that of GaN. Displacement is positive towards the substrate.
-/

open Real

namespace ThresholdSlopesOfARecessedGan

/-- For a barrier without internal charge, subtracting the total sheet charge Qi − PB of the dielectric/barrier interface from the barrier displacement −(PB − PG) gives PG − Qi, the displacement at the lower end of the dielectric. -/
theorem dielectric_displacement_above_uncharged_barrier (PG PB Qi : ℝ) (hPG : 0 < PG) (hPB : 0 < PB) (hQi : 0 < Qi) :
    (-(PB - PG)) - (Qi - PB) = PG - Qi := by
  ring

/-- The derivative of the threshold voltage with respect to the recess depth r is (Sg − QF)/kk. -/
theorem threshold_slope_in_recess_depth (a b r s ko kk PG Qi QF Sg rho V0 : ℝ) (ha : 0 < a) (hb : 0 < b) (hr : 0 < r)
    (hs : 0 < s) (hko : 0 < ko) (hkk : 0 < kk) (hPG : 0 < PG) (hQi : 0 < Qi) (hQF : 0 < QF)
    (hSg : 0 < Sg) (hrho : 0 < rho) (hV0 : 0 < V0) :
    deriv (fun r ↦ V0 - Sg * (b - r) / kk + (PG - Qi) * a / ko - rho * a ^ 2 / (2 * ko) + QF * (a / ko + (s - r) / kk)) r = (Sg - QF) / kk := by
  have hder : HasDerivAt (fun r ↦ V0 - Sg * (b - r) / kk + (PG - Qi) * a / ko - rho * a ^ 2 / (2 * ko) + QF * (a / ko + (s - r) / kk)) _ r :=
    (((((((hasDerivAt_id' _).const_sub b).const_mul Sg).div_const kk).const_sub V0).add_const ((PG - Qi) * a / ko)).sub_const (rho * a ^ 2 / (2 * ko))).fun_add (((((hasDerivAt_id' _).const_sub s).div_const kk).const_add (a / ko)).const_mul QF)
  rw [hder.deriv]
  ring

/-- The derivative of the threshold voltage with respect to the dielectric thickness a is (PG − Qi + QF − rho·a)/ko. -/
theorem threshold_slope_in_dielectric_thickness (a b r s ko kk PG Qi QF Sg rho V0 : ℝ) (ha : 0 < a) (hb : 0 < b) (hr : 0 < r)
    (hs : 0 < s) (hko : 0 < ko) (hkk : 0 < kk) (hPG : 0 < PG) (hQi : 0 < Qi) (hQF : 0 < QF)
    (hSg : 0 < Sg) (hrho : 0 < rho) (hV0 : 0 < V0) :
    deriv (fun a ↦ V0 - Sg * (b - r) / kk + (PG - Qi) * a / ko - rho * a ^ 2 / (2 * ko) + QF * (a / ko + (s - r) / kk)) a = (PG - Qi + QF - rho * a) / ko := by
  have hder : HasDerivAt (fun a ↦ V0 - Sg * (b - r) / kk + (PG - Qi) * a / ko - rho * a ^ 2 / (2 * ko) + QF * (a / ko + (s - r) / kk)) _ a :=
    (((((hasDerivAt_id' _).const_mul (PG - Qi)).div_const ko).const_add (V0 - Sg * (b - r) / kk)).fun_sub ((((hasDerivAt_id' _).fun_pow 2).const_mul rho).div_const (2 * ko))).fun_add ((((hasDerivAt_id' _).div_const ko).add_const ((s - r) / kk)).const_mul QF)
  rw [hder.deriv]
  ring

/-- The fixed charge Qi at the dielectric/barrier interface follows from the threshold slopes in recess depth and dielectric thickness, together with PG, Sg, rho, a and the two permittivities. -/
theorem interface_charge_from_threshold_slopes (a b r s ko kk PG Qi QF Sg rho V0 : ℝ) (ha : 0 < a) (hb : 0 < b) (hr : 0 < r)
    (hs : 0 < s) (hko : 0 < ko) (hkk : 0 < kk) (hPG : 0 < PG) (hQi : 0 < Qi) (hQF : 0 < QF)
    (hSg : 0 < Sg) (hrho : 0 < rho) (hV0 : 0 < V0) :
    PG + (Sg - kk * deriv (fun r ↦ V0 - Sg * (b - r) / kk + (PG - Qi) * a / ko - rho * a ^ 2 / (2 * ko) + QF * (a / ko + (s - r) / kk)) r) - rho * a - ko * deriv (fun a ↦ V0 - Sg * (b - r) / kk + (PG - Qi) * a / ko - rho * a ^ 2 / (2 * ko) + QF * (a / ko + (s - r) / kk)) a = Qi := by
  have hder1 : HasDerivAt (fun r ↦ V0 - Sg * (b - r) / kk + (PG - Qi) * a / ko - rho * a ^ 2 / (2 * ko) + QF * (a / ko + (s - r) / kk)) _ r :=
    (((((((hasDerivAt_id' _).const_sub b).const_mul Sg).div_const kk).const_sub V0).add_const ((PG - Qi) * a / ko)).sub_const (rho * a ^ 2 / (2 * ko))).fun_add (((((hasDerivAt_id' _).const_sub s).div_const kk).const_add (a / ko)).const_mul QF)
  have hder2 : HasDerivAt (fun a ↦ V0 - Sg * (b - r) / kk + (PG - Qi) * a / ko - rho * a ^ 2 / (2 * ko) + QF * (a / ko + (s - r) / kk)) _ a :=
    (((((hasDerivAt_id' _).const_mul (PG - Qi)).div_const ko).const_add (V0 - Sg * (b - r) / kk)).fun_sub ((((hasDerivAt_id' _).fun_pow 2).const_mul rho).div_const (2 * ko))).fun_add ((((hasDerivAt_id' _).div_const ko).add_const ((s - r) / kk)).const_mul QF)
  rw [hder1.deriv, hder2.deriv]
  field_simp
  ring

end ThresholdSlopesOfARecessedGan
